import Mathlib

/-!
# Thermal mismatch in a bonded wafer pair: stress profile, disc hoop strain and cubic plane-strain modulus

Two bonded, linear elastic layers of thickness h (layer 1: 0<z<h; layer 2: −h<z<0) share Young's modulus E and Poisson ratio ν. Cooling produces a mismatch εₘ, layer 1's thermal strain minus layer 2's. In plane strain, Ep = E/(1−ν²) is the modulus and ee = (1+ν)εₘ the mismatch. Far from edges and cracks, a pair free to bend has curvature 3·ee/(4h). Layer 1 then carries the in-plane stress σxx = sfree = Ep·(0 + 3·ee·z/(4h) − ee/2), tension positive; the 0 reflects zero net force.

A free disc instead bends spherically, with curvature magnitude κ = 3·ms/(4h), where ms = |εₘ|. At radius R, linear kinematics omits a hoop strain of leading magnitude (κR)²/6.

For a cubic crystal with axes along x, y, z, c11 and c12 are elastic stiffness constants, and exx and eyy are in-plane elastic strains.
-/

open Real

namespace ThermalMismatchInABondedWafer

/-- In the pair free to bend, the stress in layer 1 at the bond, z = 0, equals −Ep·ee/2. -/
theorem free_pair_stress_at_bond (h Ep ee : ℝ) (hh : 0 < h) (hEp : 0 < Ep) :
    Ep * (0 + 3 * ee / (4 * h) * 0 - ee / 2) = (-Ep) * ee / 2 := by
  ring

/-- In the pair free to bend, the stress in layer 1 equals 3·Ep·ee/(4h) times (z − 2h/3), so it is linear in z and vanishes at z = 2h/3. -/
theorem free_pair_stress_linear_with_zero_at_two_thirds_thickness (h Ep z ee sfree : ℝ) (hh : 0 < h) (hEp : 0 < Ep)
    (esfree : sfree = Ep * (0 + 3 * ee / (4 * h) * z - ee / 2)) :
    sfree = 3 * Ep * ee / (4 * h) * (z - 2 * h / 3) := by
  subst esfree
  field_simp
  ring

/-- In the pair free to bend, the stress in layer 1 at the outer face, z = h, equals Ep·ee/4. -/
theorem free_pair_stress_at_outer_face (h Ep ee : ℝ) (hh : 0 < h) (hEp : 0 < Ep) :
    Ep * (0 + 3 * ee / (4 * h) * h - ee / 2) = Ep * ee / 4 := by
  field_simp
  ring

/-- For a free disc of radius R = 4h/√(3·ms), the leading hoop strain magnitude (κR)²/6 equals ms/2, half the magnitude of the thermal mismatch. -/
theorem leading_hoop_strain_equals_half_mismatch_at_characteristic_radius (h ms : ℝ) (hh : 0 < h) (hms : 0 < ms) :
    (3 * ms / (4 * h) * 4 * h / √(3 * ms)) ^ 2 / 6 = ms / 2 := by
  field_simp
  rw [Real.sq_sqrt (by positivity)]
  ring

/-- With the elastic strain along z set to −(c12/c11)·(exx + eyy), its value for σzz = 0, the stress σxx of a cubic crystal takes the form E′·(exx + ν′·eyy). The effective plane-strain modulus is E′ = c11 − c12²/c11 and the effective Poisson ratio is ν′ = c12/(c11 + c12). -/
theorem cubic_crystal_in_plane_stress_with_effective_constants (c11 c12 exx eyy : ℝ) (hc11 : 0 < c11) (hc12 : 0 < c12) :
    c11 * exx + c12 * eyy + c12 * ((-c12) / c11 * (exx + eyy)) = (c11 - c12 ^ 2 / c11) * (exx + c12 / (c11 + c12) * eyy) := by
  field_simp
  ring

end ThermalMismatchInABondedWafer
